import Mathlib

/-!
# Bayesian count of local minima in a multistart search

A multistart search draws starting structures independently from one fixed distribution and relaxes each to a local minimum. The number of distinct minima that can be reached is finite, and repeated minima are recognised without error. The basin weight of a minimum is the probability that a start relaxes to it. Every number of minima has the same prior weight, and for a given number the basin weights are uniformly distributed over all non-negative values with sum 1. The data are the pattern of coincidences, that is, which relaxations ended in the same minimum. Posterior means refer to these data and are finite when the number of relaxations exceeds the number of minima found by at least 3.

kk is the number of distinct minima that can be reached, nn the number of relaxations done, and ww the number of distinct minima found.
-/

open Real

namespace BayesianCountOfLocalMinimaIn

/-- For three relaxations and kk reachable minima, the probabilities of all coincidence patterns add up to 1. The three terms belong to all relaxations ending in the same minimum, exactly two ending in the same one, and all ending in different ones. -/
theorem three_relaxation_pattern_probabilities_sum_to_one (kk : ℝ) (hkk : 0 < kk) :
    (6 * kk + 3 * 2 * kk * (kk - 1) + kk * (kk - 1) * (kk - 2)) / (kk * (kk + 1) * (kk + 2)) = 1 := by
  field_simp
  ring

/-- Subtracting 1 from (ww + 1)(nn − 2)/(nn − ww − 2), the posterior mean of the number of minima plus one, gives ww(nn − 1)/(nn − ww − 2), the posterior mean number of minima. -/
theorem posterior_mean_of_minima_from_shifted_mean (nn ww : ℝ) (hnn : 0 < nn) (hww : 0 < ww) (hne : nn - ww - 2 ≠ 0) :
    (ww + 1) * (nn - 2) / (nn - ww - 2) - 1 = ww * (nn - 1) / (nn - ww - 2) := by
  field_simp
  ring

/-- The posterior mean number of minima less the number ww already found equals ww(ww + 1)/(nn − ww − 2), the expected number of missing minima. -/
theorem expected_number_of_missing_minima (nn ww : ℝ) (hnn : 0 < nn) (hww : 0 < ww) (hne : nn - ww - 2 ≠ 0) :
    ww * (nn - 1) / (nn - ww - 2) - ww = ww * (ww + 1) / (nn - ww - 2) := by
  field_simp
  ring

/-- When the tolerated expected number of missing minima is 1/2, the lower bound on the number of relaxations for stopping the search is 2ww² + 3ww + 2. -/
theorem count_rule_bound_for_tolerance_one_half (ww : ℝ) (hww : 0 < ww) :
    ww + 2 + ww * (ww + 1) / (1 / 2) = 2 * ww ^ 2 + 3 * ww + 2 := by
  ring

end BayesianCountOfLocalMinimaIn
